import Mathlib

/-!
# Length error of a wire segment between two cuts and the sensitivity of its scatter

Two cuts of nominal width wn and nominal centre spacing Dn leave a wire segment of actual length Lseg. Cut 1 is on the left; displacements are positive to the right. The cuts do not merge, and their edges transfer without further error. For cuts 1 and 2 respectively, local placement errors p1, p2 and mask-wide overlay errors o1, o2 shift the centres; local width errors l1, l2 and mask-wide width errors g1, g2 add to the full widths.

Different kinds of error are uncorrelated. When the standard deviation x of one kind is varied, the segment length has standard deviation σ = √(A + kx²) = √A·√(1 + u²). Here k > 0 is the coefficient of x² in the variance, A > 0 is the sum of the other terms, and u = x/√(A/k). The function log is the natural logarithm.
-/

open Real

namespace LengthErrorOfAWireSegment

/-- The length from the right edge of cut 1 to the left edge of cut 2 deviates from its nominal value Dn − wn by the placement difference p2 − p1 plus the overlay difference o2 − o1, minus half the sum of the four width errors. -/
theorem segment_length_deviation_from_cut_errors (p1 p2 l1 l2 g1 g2 o1 o2 Dn wn Lseg : ℝ) (hDn : 0 < Dn) (hwn : 0 < wn)
    (eLseg : Lseg = Dn + p2 + o2 - (wn + l2 + g2) / 2 - (p1 + o1 + (wn + l1 + g1) / 2)) :
    Lseg - (Dn - wn) = p2 - p1 + (o2 - o1) - (l1 + l2) / 2 - (g1 + g2) / 2 := by
  subst eLseg
  ring

/-- For u > 0, the logarithmic sensitivity of the normalized scatter σ/√A = √(1 + u²), that is, u times the derivative of its logarithm with respect to u, equals u²/(1 + u²). -/
theorem log_sensitivity_of_normalized_scatter (u : ℝ) (hu : 0 < u) :
    u * deriv (fun u ↦ log (√(1 + u ^ 2))) u = u ^ 2 / (1 + u ^ 2) := by
  have hder : HasDerivAt (fun u ↦ log (√(1 + u ^ 2))) _ u :=
    ((((hasDerivAt_id' _).fun_pow 2).const_add 1).sqrt (by positivity)).log (by positivity)
  rw [hder.deriv]
  field_simp
  rw [Real.sq_sqrt (by positivity)]
  ring

end LengthErrorOfAWireSegment
